import Mathlib

/-!
# Space charge in a Townsend discharge: two-site model and field profile

A steady Townsend discharge of current density J crosses a plane gap of width d. Ions drift with constant mobility μ; only their space charge distorts the field. The ionisation coefficient is α = Ap·exp(−Bp/Ef), where Ef is the field and Ap, Bp are constants times the pressure. At vanishing current the field is E₀, the voltage V₀, and α = α₀; b = Bp/E₀.

A model with uniform ion current uses two sites, h apart and symmetric about the midplane, with α = α₀(1±t) and fields u1·E₀ (cathode side) and u2·E₀. dE is the field drop across the gap, extrapolated linearly through the sites; jj = Jd/(ε₀μE₀²); vv is the voltage divided by V₀.

For nonuniform ion current, y is the distance from the anode divided by d, and Ls = ln(1+1/γ), with γ electrons released per ion reaching the cathode.
-/

open Real

namespace SpaceChargeInATownsendDischarge

/-- In the two-site model with h = d/√3, where jj = √3(u1² − u2²)/2 and vv = (u1 + u2)/2 ≠ 0, the scaled field drop √3(u1 − u2) equals the scaled current divided by the scaled voltage. -/
theorem scaled_field_drop_eq_current_div_voltage (b t u1 u2 jj vv : ℝ) (hb : 0 < b) (ht : 0 < t) (hne : b - log (1 + t) ≠ 0)
    (hne1 : b - log (1 - t) ≠ 0) (hne2 : vv ≠ 0) (eu1 : u1 = b / (b - log (1 + t)))
    (eu2 : u2 = b / (b - log (1 - t))) (ejj : jj = √3 * (u1 ^ 2 - u2 ^ 2) / 2)
    (evv : vv = (u1 + u2) / 2) :
    √3 * (u1 - u2) = jj / vv := by
  subst evv ejj eu2 eu1
  grind

/-- The derivative of the factor exp(−Bp/Ef) of the ionisation law with respect to the field Ef is Bp/Ef² times that factor. -/
theorem deriv_ionisation_factor (Ef Bp : ℝ) (hEf : 0 < Ef) (hBp : 0 < Bp) :
    deriv (fun Ef ↦ exp ((-Bp) / Ef)) Ef = Bp / Ef ^ 2 * exp ((-Bp) / Ef) := by
  have hder : HasDerivAt (fun Ef ↦ exp ((-Bp) / Ef)) _ Ef :=
    ((hasDerivAt_const _ (-Bp)).fun_div (hasDerivAt_id' _) (by positivity)).exp
  rw [hder.deriv]
  ring

/-- For h = d/√3 the site fields deviate from their mean by ±dE/(2√3). The square of this deviation, the two-site field variance, equals dE²/12. -/
theorem two_site_field_variance_at_gauss_spacing (dE : ℝ) (hdE : 0 < dE) :
    (dE / (2 * √3)) ^ 2 = dE ^ 2 / 12 := by
  field_simp
  rw [Real.sq_sqrt (by positivity)]
  ring

/-- For sites at the centres of the two half-gaps, h = d/2, the site fields deviate from their mean by ±dE/4. Half the square of this deviation equals dE²/32. -/
theorem half_field_variance_at_half_gap_centres (dE : ℝ) (hdE : 0 < dE) :
    (dE / 4) ^ 2 / 2 = dE ^ 2 / 32 := by
  ring

/-- The derivative of the field profile function y + exp(−Ls·y)/Ls with respect to y is 1 − exp(−Ls·y), the fraction of the current carried by ions when the ionisation is evaluated in the uniform field. -/
theorem deriv_field_profile_eq_ion_current_fraction (y Ls : ℝ) (hy : 0 < y) (hLs : 0 < Ls) :
    deriv (fun y ↦ y + exp ((-Ls) * y) / Ls) y = 1 - exp ((-Ls) * y) := by
  have hder : HasDerivAt (fun y ↦ y + exp ((-Ls) * y) / Ls) _ y :=
    (hasDerivAt_id' _).fun_add (((hasDerivAt_id' _).const_mul (-Ls)).exp.div_const Ls)
  rw [hder.deriv]
  field_simp
  ring

end SpaceChargeInATownsendDischarge
